import Mathlib

/-!
# Anodic levelling of a shallow sinusoidal surface

A metal anode with the shallow profile a·cos(kx) dissolves evenly per unit charge, at constant mean current density J. Here x is the position along the surface, k the wavenumber and a the amplitude (initial amplitude in the decay law). A flat cathode stays at distance H from the mean surface. The electrolyte has uniform conductivity s, and its potential is measured from its value at the flat anode surface. The kinetic resistance r is the derivative of overpotential with respect to current density at J, L = s·r is the kinetic length, and u is the mean depth removed.

In the diffusion case, an acceptor with diffusivity D limits dissolution. There J is its flux to the flat surface, and H is the distance from the mean surface to the plane of fixed concentration. All profiles are treated to first order in amplitude.
-/

open Real

namespace AnodicLevellingOfAShallowSinusoidal

/-- At the cathode, the first-order solution potential over the wavy anode equals the flat-anode value −JH/s. -/
theorem cathode_potential_unchanged_by_anode_waviness (x k H a J s r : ℝ) (hx : 0 < x) (hk : 0 < k) (hH : 0 < H) (ha : 0 < a) (hJ : 0 < J)
    (hs : 0 < s) (hr : 0 < r) :
    (-J) * H / s + a * (J / s * tanh (k * H) / (tanh (k * H) + k * s * r)) * sinh (k * (H - H)) / sinh (k * H) * cos (k * x) = (-J) * H / s := by
  norm_num

/-- The amplitude a·exp(−ku/(tanh(kH) + kL)) changes with the mean depth removed at a rate of −k/(tanh(kH) + kL) times itself. -/
theorem exponential_amplitude_satisfies_levelling_equation (k H a L u : ℝ) (hk : 0 < k) (hH : 0 < H) (ha : 0 < a) (hL : 0 < L) (hu : 0 < u) :
    deriv (fun u ↦ a * exp ((-k) * u / (tanh (k * H) + k * L))) u = (-k) / (tanh (k * H) + k * L) * a * exp ((-k) * u / (tanh (k * H) + k * L)) := by
  have hder : HasDerivAt (fun u ↦ a * exp ((-k) * u / (tanh (k * H) + k * L))) _ u :=
    (((hasDerivAt_id' _).const_mul (-k)).div_const (tanh (k * H) + k * L)).exp.const_mul a
  rw [hder.deriv]
  ring

/-- For the diffusion profile, the acceptor concentration at the wavy metal surface has zero derivative with respect to the amplitude a at a = 0. -/
theorem surface_acceptor_concentration_has_no_first_order_change (x k H J D : ℝ) (hx : 0 < x) (hk : 0 < k) (hH : 0 < H) (hJ : 0 < J) (hD : 0 < D) :
    1 + deriv (fun a ↦ J * (a * cos (k * x)) / D - a * J / D * sinh (k * (H - a * cos (k * x))) / sinh (k * H) * cos (k * x)) 0 = 1 := by
  have hder : HasDerivAt (fun a ↦ J * (a * cos (k * x)) / D - a * J / D * sinh (k * (H - a * cos (k * x))) / sinh (k * H) * cos (k * x)) _ 0 :=
    ((((hasDerivAt_id' _).mul_const (cos (k * x))).const_mul J).div_const D).fun_sub ((((((hasDerivAt_id' _).mul_const J).div_const D).fun_mul ((((hasDerivAt_id' _).mul_const (cos (k * x))).const_sub H).const_mul k).sinh).div_const (sinh (k * H))).mul_const (cos (k * x)))
  rw [hder.deriv]
  field_simp
  ring

/-- The wide-gap decay rate per depth removed, k/(1 + kL), has the derivative 1/(1 + kL)² with respect to the wavenumber k. -/
theorem deriv_wide_gap_decay_rate_wrt_wavenumber (k L : ℝ) (hk : 0 < k) (hL : 0 < L) :
    deriv (fun k ↦ k / (1 + k * L)) k = 1 / (1 + k * L) ^ 2 := by
  have hder : HasDerivAt (fun k ↦ k / (1 + k * L)) _ k :=
    (hasDerivAt_id' _).fun_div (((hasDerivAt_id' _).mul_const L).const_add 1) (by positivity)
  rw [hder.deriv]
  ring

end AnodicLevellingOfAShallowSinusoidal
